import Mathlib

/-!
# Hydrogen content of amorphous hydrogenated silicon from resonant ¹⁵N yields

Uniform layers of amorphous hydrogenated silicon receive equal numbers of ¹⁵N ions, and gamma rays from ¹H(¹⁵N,αγ)¹²C are counted. The resonance lies wholly within the energies traversed; stopping cross-sections are additive and constant across it. The yield is taken as yy = Cc·nH/(nM·eM + nH·eH). Here nM and nH are the atomic densities of silicon and hydrogen, eM and eH their stopping cross-sections per atom, and Cc is the product of ion number, counts per reaction and energy-integrated reaction cross-section.

Equivalently, a layer with hydrogen-to-silicon ratio r yields A·r/(1 + κ·r), where A = Cc/eM and κ = eH/eM. Two calibration layers with stated ratios s1, s2 and yields y1, y2 give the values symA of A and symK of κ. A further layer with yield y has the inferred ratio symr = y/(symA − symK·y). The variable t also denotes a hydrogen-to-silicon ratio.
-/

open Real

namespace HydrogenContentOfAmorphousHydrogenatedSilicon

/-- For a layer with yield yy = Cc·nH/(nM·eM + nH·eH), the hydrogen-to-silicon ratio nH/nM equals eM·yy/(Cc − eH·yy). -/
theorem density_ratio_from_yield (Cc nM nH eM eH yy : ℝ) (hCc : 0 < Cc) (hnM : 0 < nM) (hnH : 0 < nH) (heM : 0 < eM)
    (heH : 0 < eH) (hne : Cc - eH * yy ≠ 0) (eyy : yy = Cc * nH / (nM * eM + nH * eH)) :
    eM * yy / (Cc - eH * yy) = nH / nM := by
  subst eyy
  field_simp
  ring

/-- With the calibration data held fixed, the relative sensitivity of the inferred ratio symr to the layer's yield y is y·(∂symr/∂y)/symr = 1 + symK·symr. -/
theorem relative_sensitivity_of_inferred_ratio_to_yield (y y1 y2 s1 s2 symK symA symr : ℝ) (hy : 0 < y) (hy1 : 0 < y1) (hy2 : 0 < y2)
    (hs1 : 0 < s1) (hs2 : 0 < s2) (hne : 1 / y1 - 1 / y2 ≠ 0) (hne1 : symA - symK * y ≠ 0)
    (hne2 : symr ≠ 0)
    (hne3 : (1 / s1 - 1 / s2) / (1 / y1 - 1 / y2) - (1 / (s1 * y2) - 1 / (s2 * y1)) / (1 / y1 - 1 / y2) * y ≠ 0)
    (esymK : symK = (1 / (s1 * y2) - 1 / (s2 * y1)) / (1 / y1 - 1 / y2))
    (esymA : symA = (1 / s1 - 1 / s2) / (1 / y1 - 1 / y2))
    (esymr : symr = y / (symA - symK * y)) :
    y * deriv (fun y ↦ y / ((1 / s1 - 1 / s2) / (1 / y1 - 1 / y2) - (1 / (s1 * y2) - 1 / (s2 * y1)) / (1 / y1 - 1 / y2) * y)) y / symr = 1 + symK * symr := by
  subst esymr esymA esymK
  have hder : HasDerivAt (fun y ↦ y / ((1 / s1 - 1 / s2) / (1 / y1 - 1 / y2) - (1 / (s1 * y2) - 1 / (s2 * y1)) / (1 / y1 - 1 / y2) * y)) _ y :=
    (hasDerivAt_id' _).fun_div (((hasDerivAt_id' _).const_mul ((1 / (s1 * y2) - 1 / (s2 * y1)) / (1 / y1 - 1 / y2))).const_sub ((1 / s1 - 1 / s2) / (1 / y1 - 1 / y2))) hne3
  rw [hder.deriv]
  grind

/-- For a positive hydrogen-to-silicon ratio t, the derivative of the atomic fraction of hydrogen t/(1 + t) with respect to t is 1/(1 + t)². -/
theorem derivative_of_hydrogen_fraction_with_respect_to_ratio (t : ℝ) (ht : 0 < t) :
    deriv (fun t ↦ t / (1 + t)) t = 1 / (1 + t) ^ 2 := by
  have hder : HasDerivAt (fun t ↦ t / (1 + t)) _ t :=
    (hasDerivAt_id' _).fun_div ((hasDerivAt_id' _).const_add 1) (by positivity)
  rw [hder.deriv]
  ring

end HydrogenContentOfAmorphousHydrogenatedSilicon
